import Mathlib

/-!
# Variance extrapolation of variational energies

A Hamiltonian H has a nondegenerate ground state Ψ₀ of energy z, taken positive in the theorems. A trial function Ψ₀ + εχ, with χ normalised and orthogonal to Ψ₀, has variational energy z + δ. Its local energy has variance σ² = δ(κ − δ), where κ = ⟨χ|(H − z)²|χ⟩/⟨χ|H − z|χ⟩ is independent of the amplitude ε. This variance formula is a premise here. Variance extrapolation draws a straight line through two trial functions' values of the energy, or another observable, against σ² and takes its intercept at σ² = 0.

The symbols da and db are the energy errors δ of the first and second trial function, and k and k2 their values of κ; where k2 is absent, k serves for both. Their local-energy standard deviations σ are x and y. All these quantities are positive.
-/

open Real

namespace VarianceExtrapolationOfVariationalEnergies

/-- For two trial functions with different variances da(k − da) and db(k2 − db), the straight-line intercept of the energy minus the ground-state energy z equals da·db·(k2 − k + da − db) divided by the second variance minus the first. -/
theorem linear_extrapolation_error (z k k2 da db : ℝ) (hz : 0 < z) (hk : 0 < k) (hk2 : 0 < k2) (hda : 0 < da) (hdb : 0 < db)
    (hne : db * (k2 - db) - da * (k - da) ≠ 0) :
    ((z + da) * db * (k2 - db) - (z + db) * da * (k - da)) / (db * (k2 - db) - da * (k - da)) - z = da * db * (k2 - k + da - db) / (db * (k2 - db) - da * (k - da)) := by
  field_simp
  ring

/-- For two trial functions with different variances and the same value k of κ, the straight-line intercept of the energy minus the ground-state energy z equals −da·db/(k − da − db). -/
theorem linear_extrapolation_error_equal_kappa (z k da db : ℝ) (hz : 0 < z) (hk : 0 < k) (hda : 0 < da) (hdb : 0 < db)
    (hne : db * (k - db) - da * (k - da) ≠ 0) (hne1 : k - da - db ≠ 0) :
    ((z + da) * db * (k - db) - (z + db) * da * (k - da)) / (db * (k - db) - da * (k - da)) - z = (-da) * db / (k - da - db) := by
  field_simp
  ring

/-- The variance da(k − da) plus the square of the variational energy E = z + da equals S·E − P, with S = 2z + k and P = z(z + k). -/
theorem variance_plus_energy_squared_linear_in_energy (z k da : ℝ) (hz : 0 < z) (hk : 0 < k) (hda : 0 < da) :
    da * (k - da) + (z + da) ^ 2 = (2 * z + k) * (z + da) - z * (z + k) := by
  ring

/-- The coefficients S = 2z + k and P = z(z + k) of the parabola relating variance and variational energy satisfy S² − 4P = k². -/
theorem variance_parabola_discriminant_eq_kappa_squared (z k : ℝ) (hz : 0 < z) (hk : 0 < k) :
    (2 * z + k) ^ 2 - 4 * z * (z + k) = k ^ 2 := by
  ring

/-- For different variances x² and y², the straight line through the points (x², x) and (y², y) has the intercept xy/(x + y) at zero variance. This is what variance extrapolation leaves of an error term equal to σ. -/
theorem extrapolation_intercept_of_error_linear_in_sigma (x y : ℝ) (hx : 0 < x) (hy : 0 < y) (hne : y ^ 2 - x ^ 2 ≠ 0) :
    (x * y ^ 2 - y * x ^ 2) / (y ^ 2 - x ^ 2) = x * y / (x + y) := by
  field_simp
  ring

end VarianceExtrapolationOfVariationalEnergies
